import Mathlib

/-!
# Arrival of wall and floor films at the midplane of a gap filled by atomic layer deposition

A gap of depth D, symmetric about its midplane, is filled with tungsten by atomic layer deposition. The relative depth s is the distance from the opening divided by D, so s = 0 at the opening and s = 1 at the floor. The gap width changes linearly with s from Wt at the opening to Wb at the floor, and wS is its value at s. The film thickness added to one wall per cycle changes linearly from Gt to Gb, and gS is its value at s. It is taken as constant in time, and squares of the surface slope are dropped. The floor film has a flat front that rises by Gb per cycle. The wall films then reach the midplane at s after wS/(2·gS) cycles, and the floor film reaches that depth after D·(1 − s)/Gb cycles. The cycle count is treated as continuous.
-/

open Real

namespace ArrivalOfWallAndFloorFilms

/-- The derivative with respect to s of the number of cycles after which the wall films reach the midplane is (Wb·Gt − Wt·Gb)/(2·gS²). -/
theorem deriv_wall_arrival_cycles_wrt_relative_depth (s Wt Wb Gt Gb gS : ℝ) (hs : 0 < s) (hWt : 0 < Wt) (hWb : 0 < Wb) (hGt : 0 < Gt)
    (hGb : 0 < Gb) (hne : 2 * (Gt + (Gb - Gt) * s) ≠ 0) (hne1 : 2 * gS ^ 2 ≠ 0)
    (egS : gS = Gt + (Gb - Gt) * s) :
    deriv (fun s ↦ (Wt + (Wb - Wt) * s) / (2 * (Gt + (Gb - Gt) * s))) s = (Wb * Gt - Wt * Gb) / (2 * gS ^ 2) := by
  subst egS
  have hder : HasDerivAt (fun s ↦ (Wt + (Wb - Wt) * s) / (2 * (Gt + (Gb - Gt) * s))) _ s :=
    (((hasDerivAt_id' _).const_mul (Wb - Wt)).const_add Wt).fun_div ((((hasDerivAt_id' _).const_mul (Gb - Gt)).const_add Gt).const_mul 2) hne
  rw [hder.deriv]
  field_simp
  ring

/-- At half depth, the arrival cycle count of the floor film minus that of the wall films is (D·(Gt + Gb) − Gb·(Wt + Wb))/(2·Gb·(Gt + Gb)). -/
theorem floor_minus_wall_arrival_cycles_at_half_depth (Wt Wb Gt Gb D : ℝ) (hWt : 0 < Wt) (hWb : 0 < Wb) (hGt : 0 < Gt) (hGb : 0 < Gb)
    (hD : 0 < D) (hne : 2 * (Gt + (Gb - Gt) * (1 / 2)) ≠ 0) :
    D * (1 - 1 / 2) / Gb - (Wt + (Wb - Wt) * (1 / 2)) / (2 * (Gt + (Gb - Gt) * (1 / 2))) = (D * (Gt + Gb) - Gb * (Wt + Wb)) / (2 * Gb * (Gt + Gb)) := by
  grind

/-- The arrival cycle count of the floor film minus that of the wall films, multiplied by 2·Gb·gS, is a polynomial in s of degree at most two, with coefficients given by the depth of the gap and the widths and growths per cycle at its two ends. -/
theorem scaled_floor_minus_wall_arrival_cycles_eq_quadratic (s Wt Wb Gt Gb D gS wS : ℝ) (hs : 0 < s) (hWt : 0 < Wt) (hWb : 0 < Wb) (hGt : 0 < Gt)
    (hGb : 0 < Gb) (hD : 0 < D) (hne : 2 * gS ≠ 0) (egS : gS = Gt + (Gb - Gt) * s)
    (ewS : wS = Wt + (Wb - Wt) * s) :
    2 * Gb * gS * (D * (1 - s) / Gb - wS / (2 * gS)) = 2 * D * Gt - Gb * Wt - (Gb * (Wb - Wt) + 2 * D * (2 * Gt - Gb)) * s - 2 * D * (Gb - Gt) * s ^ 2 := by
  subst ewS egS
  grind

end ArrivalOfWallAndFloorFilms
